import Mathlib

/-!
# Steady states of a cooled copper etching bath

Copper dissolves in a well-mixed peroxide-sulfuric acid bath and releases heat. Reactant concentrations and exposed copper area are constant. A cooler removes the heat UA (T − Tₐ), where T is the bath temperature, Tₐ the constant coolant temperature and UA the constant cooling conductance. The dissolution heat follows the Arrhenius law with its exponent expanded to first order about Tₐ: Q = Q₀ exp(th), where Q₀ is the heat output at Tₐ.

Here th = E (T − Tₐ)/(R Tₐ²) is the scaled temperature rise, with activation energy E and gas constant R. A constant extra heating power P enters as pp = P E/(R Tₐ² UA). With the scaled dissolution heat ψ = E Q₀/(R Tₐ² UA), the steady-state balance is ψ = (th − pp) exp(−th), or ψ = th exp(−th) without extra heating.
-/

open Real

namespace SteadyStatesOfACooledCopper

/-- Without extra heating, the ψ required for a steady state at scaled temperature rise th > 0 is th exp(−th). Its derivative with respect to th is (1 − th) exp(−th). -/
theorem deriv_steady_state_psi (th : ℝ) (hth : 0 < th) :
    deriv (fun th ↦ th * exp (-th)) th = (1 - th) * exp (-th) := by
  have hder : HasDerivAt (fun th ↦ th * exp (-th)) _ th :=
    (hasDerivAt_id' _).fun_mul (hasDerivAt_id' _).fun_neg.exp
  rw [hder.deriv]
  ring

/-- With constant extra heating pp > 0, the ψ required for a steady state at the scaled temperature rise 1 + pp is exp(−1 − pp). -/
theorem steady_state_psi_with_extra_heating_at_one_add_pp (pp : ℝ) (hpp : 0 < pp) :
    (1 + pp - pp) * exp (-(1 + pp)) = exp ((-1) - pp) := by
  ring

end SteadyStatesOfACooledCopper
